import Mathlib

/-!
# Surface potential of a charged dielectric layer on a grounded conductor

A homogeneous dielectric layer of thickness L and full permittivity p (SI units) lies on a grounded conductor. Above it is vacuum, of permittivity g. The height z is measured upward from the conductor.

In the first case, a trapped charge Q per area is spread uniformly through the thickness, and the field above the layer is zero. Gauss's law gives the potential V(z) = (Q/p)(z − z²/(2L)) in the layer.

In the second case, the charge density is b·cos(kx), with amplitude b independent of height and wavenumber k along the lateral coordinate x. The potential vanishes far above. Poisson's equation gives the surface potential phL·cos(kx), with amplitude phL = b(cosh(kL) − 1)/(k²(p·cosh(kL) + g·sinh(kL))).

Both solutions are taken as premises, and the theorems are algebraic steps from them. L, p, g, Q, k and b are assumed positive.
-/

open Real

namespace SurfacePotentialOfAChargedDielectric

/-- The potential (Q/p)(z − z²/(2L)) of the uniformly charged layer takes the value QL/(2p) at the free surface z = L. -/
theorem uniform_charge_potential_at_surface (L p Q : ℝ) (hL : 0 < L) (hp : 0 < p) (hQ : 0 < Q) :
    Q / p * (L - L ^ 2 / (2 * L)) = Q * L / (2 * p) := by
  field_simp
  ring

/-- Given the expression for the surface amplitude phL of a cosine-modulated charge, its ratio to bL²/(2p), the surface potential for a uniform density b, is 2(cosh(kL) − 1)/((kL)²(cosh(kL) + (g/p)·sinh(kL))). -/
theorem ratio_of_modulated_to_uniform_surface_potential (L p g k b phL : ℝ) (hL : 0 < L) (hp : 0 < p) (hg : 0 < g) (hk : 0 < k) (hb : 0 < b)
    (ephL : phL = b * (cosh (k * L) - 1) / (k ^ 2 * (p * cosh (k * L) + g * sinh (k * L)))) :
    phL / (b * L ^ 2 / (2 * p)) = 2 * (cosh (k * L) - 1) / ((k * L) ^ 2 * (cosh (k * L) + g / p * sinh (k * L))) := by
  subst ephL
  field_simp

end SurfacePotentialOfAChargedDielectric
